import Mathlib

/-!
# Correlation of base and collector shot noise in a bipolar transistor with a spread of transit delays

In a model npn transistor at fixed terminal voltages, electrons and holes cross the emitter–base junction as independent Poisson streams of impulses, with rates I_C/q and I_B/q (q: elementary charge). Each electron reaches the collector after an independent delay, uniformly distributed between τ − a and τ + a. The terminal currents, counted inward, sum to zero.

At angular frequency ω, th = ωτ is the mean phase lag, b = I_C/I_B is the current gain, and eps = sin(ωa)/(ωa), which tends to zero for large ωa. By Carson's theorem, the one-sided noise spectra divided by 2qI_C are 1 for the collector, 2 + 1/b − 2·eps·cos(th) for the base, and eps·exp(−j·th) − 1 for the cross spectrum. The theorems take as given the resulting squared magnitude of the base–collector correlation coefficient c:

|c|² = (1 − 2·eps·cos(th) + eps²)/(2 + 1/b − 2·eps·cos(th)).
-/

open Real

namespace CorrelationOfBaseAndCollectorShot

/-- For positive phase lag and current gain, the squared magnitude of the base–collector noise correlation coefficient at eps = 0 equals b/(2b + 1), independent of the phase lag. -/
theorem squared_correlation_at_zero_spread_factor (th b : ℝ) (hth : 0 < th) (hb : 0 < b) (hne : 2 + 1 / b - 2 * 0 * cos th ≠ 0) :
    (1 - 2 * 0 * cos th + 0 ^ 2) / (2 + 1 / b - 2 * 0 * cos th) = b / (2 * b + 1) := by
  grind

/-- At fixed positive phase lag th and current gain b, the derivative of |c|² with respect to eps at eps = 0 equals −2b(b + 1)·cos(th)/(2b + 1)². -/
theorem deriv_squared_correlation_at_zero_spread_factor (th b : ℝ) (hth : 0 < th) (hb : 0 < b) (hne : 2 + 1 / b - 2 * 0 * cos th ≠ 0) :
    deriv (fun eps ↦ (1 - 2 * eps * cos th + eps ^ 2) / (2 + 1 / b - 2 * eps * cos th)) 0 = (-2) * b * (b + 1) * cos th / (2 * b + 1) ^ 2 := by
  have hder : HasDerivAt (fun eps ↦ (1 - 2 * eps * cos th + eps ^ 2) / (2 + 1 / b - 2 * eps * cos th)) _ 0 :=
    (((((hasDerivAt_id' _).const_mul 2).mul_const (cos th)).const_sub 1).fun_add ((hasDerivAt_id' _).fun_pow 2)).fun_div ((((hasDerivAt_id' _).const_mul 2).mul_const (cos th)).const_sub (2 + 1 / b)) (by positivity)
  rw [hder.deriv]
  grind

end CorrelationOfBaseAndCollectorShot
